import Mathlib

/-!
# Antibonding level and Fe weight of an Fe d(z²)–O p(z) hybrid

In a model of an Fe/MgO interface, an O atom lies on the fourfold axis z of an Fe site. By symmetry its p(z) orbital, taken orthogonal to the Fe d orbitals, mixes only with d(z²). Without spin–orbit coupling, each spin direction gives a two-level problem. Here ea is the d(z²) energy for that spin, eb is the O p(z) energy, and ts > 0 is the real Fe–O hopping energy. The hybrid levels λ solve (ea − λ)(eb − λ) = ts². Half their splitting is Rs = √((ea − eb)²/4 + ts²), and the upper, antibonding level is lams = (ea + eb)/2 + Rs. The Fe weight of the antibonding state, the squared amplitude of d(z²) in it, is qs = (1 + (ea − eb)/(2 Rs))/2, and its O weight is 1 − qs. The theorems take these formulas as given.
-/

open Real

namespace AntibondingLevelAndFeWeightOf

/-- The Fe weight of the antibonding state times the squared shift of its level from the d(z²) energy equals its O weight times the squared hopping energy. -/
theorem antibonding_fe_and_o_weight_relation (ea eb ts Rs lams qs : ℝ) (hts : 0 < ts) (hne : 2 * Rs ≠ 0)
    (eRs : Rs = √((ea - eb) ^ 2 / 4 + ts ^ 2)) (elams : lams = (ea + eb) / 2 + Rs)
    (eqs : qs = (1 + (ea - eb) / (2 * Rs)) / 2) :
    qs * (lams - ea) ^ 2 = (1 - qs) * ts ^ 2 := by
  subst eqs elams eRs
  grind

/-- At fixed O level and hopping energy, the derivative of the antibonding level with respect to the d(z²) energy equals the Fe weight of the antibonding state. -/
theorem deriv_antibonding_level_wrt_d_energy_eq_fe_weight (ea eb ts Rs qs : ℝ) (hts : 0 < ts) (hne : 2 * Rs ≠ 0)
    (eRs : Rs = √((ea - eb) ^ 2 / 4 + ts ^ 2)) (eqs : qs = (1 + (ea - eb) / (2 * Rs)) / 2) :
    deriv (fun ea ↦ (ea + eb) / 2 + √((ea - eb) ^ 2 / 4 + ts ^ 2)) ea = qs := by
  subst eqs eRs
  have hder : HasDerivAt (fun ea ↦ (ea + eb) / 2 + √((ea - eb) ^ 2 / 4 + ts ^ 2)) _ ea :=
    (((hasDerivAt_id' _).add_const eb).div_const 2).fun_add ((((((hasDerivAt_id' _).sub_const eb).fun_pow 2).div_const 4).add_const (ts ^ 2)).sqrt (by positivity))
  rw [hder.deriv]
  ring

end AntibondingLevelAndFeWeightOf
